import Mathlib

/-!
# Two algebraic steps toward the one-sided normal tolerance factor for three observations

Three independent observations come from a normal population with mean μ and standard deviation σ > 0. Their sample mean is x̄ and their sample standard deviation is s. The factor k of an upper tolerance limit x̄ + ks follows from the noncentral t law with two degrees of freedom.

The symbols y1, y2, y3 are the standardized observations (xᵢ − μ)/σ, with mean ȳ. The symbol w is a value of W = s/σ, whose density is 2w·exp(−w²) for w > 0. The symbol d is the noncentrality, and t is the argument of the distribution function

F(t) = ∫₀^∞ Φ(tw − d)·2w·exp(−w²) dw,

where Φ is the standard normal distribution function. Integration by parts leaves an integral over w of exp(−[(tw − d)²/2 + w²]). The theorems are algebraic identities used in finding the law of W and in evaluating this integral.
-/

open Real

namespace TwoAlgebraicStepsTowardTheOne

/-- For three standardized observations, the sum of squared deviations from their mean, written as y1² + y2² + y3² − 3ȳ², equals the sum of the squares of the two components (y1 − y2)/√2 and (y1 + y2 − 2·y3)/√6. -/
theorem three_point_squared_deviations_as_two_squares (y1 y2 y3 : ℝ) :
    (y1 - y2) ^ 2 / 2 + (y1 + y2 - 2 * y3) ^ 2 / 6 = y1 ^ 2 + y2 ^ 2 + y3 ^ 2 - (y1 + y2 + y3) ^ 2 / 3 := by
  ring

/-- For positive w, t and d, completing the square in w turns the negated exponent (tw − d)²/2 + w² of the integrand into (A/2)(w − td/A)² + d²/A, where A = t² + 2. -/
theorem complete_square_in_noncentral_t_exponent (w t d : ℝ) (hw : 0 < w) (ht : 0 < t) (hd : 0 < d) :
    (t * w - d) ^ 2 / 2 + w ^ 2 = (t ^ 2 + 2) / 2 * (w - t * d / (t ^ 2 + 2)) ^ 2 + d ^ 2 / (t ^ 2 + 2) := by
  field_simp
  ring

end TwoAlgebraicStepsTowardTheOne
